import Mathlib

/-!
# Recombination, power and voltage loss at a solar cell contact

An ohmic contact covers part of a solar cell. Per contacted area it recombines the current density jc·exp(vi/vt), where vi is the internal voltage, uniform across the cell, and vt = kT/q is the thermal voltage. The photocurrent density is constant, and the opposite contact is ideal.

The selectivity is s = vt/(jc·ρ), with contact resistivity ρ. The delivered current density J, referred to the whole cell area, is the fraction x of the photocurrent density. The power density is given in units of photocurrent density times vt, for a cell that recombines only at the contact and has the best contacted area at each current.

For the voltage loss, the rest of the cell also recombines, with current density j₀·exp(vi/vt). Then ph is the ratio of contact recombination to this remaining recombination, and y = J/(s·j₀). The loss is given in units of vt.
-/

open Real

namespace RecombinationPowerAndVoltageLossAt

/-- The derivative of the contact's recombination current density with respect to the internal voltage, taken at zero voltage, is jc/vt. -/
theorem deriv_contact_recombination_at_zero_voltage (jc vt : ℝ) (hjc : 0 < jc) (hvt : 0 < vt) :
    deriv (fun vi ↦ jc * exp (vi / vt)) 0 = jc / vt := by
  have hder : HasDerivAt (fun vi ↦ jc * exp (vi / vt)) _ 0 :=
    ((hasDerivAt_id' _).div_const vt).exp.const_mul jc
  rw [hder.deriv]
  simp
  ring

/-- The derivative of the scaled power density x·(log s − 1 + log((1 − x)/x)) with respect to the current fraction x is log s − 1 + log((1 − x)/x) − 1/(1 − x). -/
theorem deriv_power_wrt_current_fraction (s x : ℝ) (hs : 0 < s) (hx : 0 < x) (hne : 1 - x ≠ 0) :
    deriv (fun x ↦ x * (log s - 1 + log ((1 - x) / x))) x = log s - 1 + log ((1 - x) / x) - 1 / (1 - x) := by
  have hder : HasDerivAt (fun x ↦ x * (log s - 1 + log ((1 - x) / x))) _ x :=
    (hasDerivAt_id' _).fun_mul (((((hasDerivAt_id' _).const_sub 1).fun_div (hasDerivAt_id' _) (by positivity)).log (by positivity)).const_add (log s - 1))
  rw [hder.deriv]
  field_simp
  ring

/-- At fixed y, the derivative of the contact's scaled voltage loss log(1 + ph) + y/ph with respect to the recombination ratio ph is (ph² − y·(1 + ph))/(ph²·(1 + ph)). -/
theorem deriv_contact_voltage_loss_wrt_recombination_ratio (y ph : ℝ) (hy : 0 < y) (hph : 0 < ph) :
    deriv (fun ph ↦ log (1 + ph) + y / ph) ph = (ph ^ 2 - y * (1 + ph)) / (ph ^ 2 * (1 + ph)) := by
  have hder : HasDerivAt (fun ph ↦ log (1 + ph) + y / ph) _ ph :=
    (((hasDerivAt_id' _).const_add 1).log (by positivity)).fun_add ((hasDerivAt_const _ y).fun_div (hasDerivAt_id' _) (by positivity))
  rw [hder.deriv]
  field_simp
  ring

end RecombinationPowerAndVoltageLossAt
